import Mathlib

/-!
# Mixing two dielectric layers: dipole energy and equivalent oxide thickness

Two planar dielectric layers in a normal field mix into one uniform film. Area, total thickness and total polarisability are conserved, and the response is linear.

A uniform film has thickness T and relative permittivity k. The length s is its total polarisability per area divided by 3ε₀, and y = s/T. The Clausius–Mossotti relation (k − 1)/(k + 2) = y gives 1/k = (1 − y)/(1 + 2y). The equivalent oxide thickness divided by the reference permittivity is T/k = T(T − s)/(T + 2s).

For the energy, the displacement D is fixed. The layers have thicknesses t1, t2 and polarisations p1, p2 in units of D. The local field is the macroscopic field plus g·P/ε₀, with P the polarisation; the Lorentz value is g = 1/3. The dipole interaction energy per area, in units of D²/ε₀, is (1 − g)/2 times thickness times squared polarisation (in units of D).
-/

open Real

namespace MixingTwoDielectricLayersDipoleEnergy

/-- The Clausius–Mossotti expression for the inverse permittivity, (1 − y)/(1 + 2y), equals −1/2 plus 3/(2(1 + 2y)). -/
theorem inverse_permittivity_eq_constant_add_reciprocal (y : ℝ) (hy : 0 < y) :
    (1 - y) / (1 + 2 * y) = (-1) / 2 + 3 / (2 * (1 + 2 * y)) := by
  field_simp
  ring

/-- With the Lorentz local field, mixing two layers at unchanged dipole moments lowers the interaction energy by t1·t2·(p1 − p2)²/(3(t1 + t2)). -/
theorem frozen_dipole_mixing_energy_drop_lorentz (t1 t2 p1 p2 : ℝ) (ht1 : 0 < t1) (ht2 : 0 < t2) (hp1 : 0 < p1) (hp2 : 0 < p2) :
    t1 * p1 ^ 2 / 3 + t2 * p2 ^ 2 / 3 - (t1 * p1 + t2 * p2) ^ 2 / (3 * (t1 + t2)) = t1 * t2 * (p1 - p2) ^ 2 / (3 * (t1 + t2)) := by
  field_simp
  ring

/-- For a local-field coefficient g, the interaction energy before mixing minus that after mixing at unchanged dipole moments is (1 − g)/2 · t1·t2·(p1 − p2)²/(t1 + t2). -/
theorem frozen_dipole_mixing_energy_difference_general_local_field (t1 t2 p1 p2 g : ℝ) (ht1 : 0 < t1) (ht2 : 0 < t2) (hp1 : 0 < p1) (hp2 : 0 < p2)
    (hg : 0 < g) :
    (1 - g) / 2 * (t1 * p1 ^ 2 + t2 * p2 ^ 2 - (t1 * p1 + t2 * p2) ^ 2 / (t1 + t2)) = (1 - g) / 2 * t1 * t2 * (p1 - p2) ^ 2 / (t1 + t2) := by
  field_simp
  ring

/-- The derivative of the scaled equivalent oxide thickness T(T − s)/(T + 2s) with respect to the film thickness T, at fixed s, is (T² + 2sT + 2s(T − s))/(T + 2s)². -/
theorem deriv_scaled_oxide_thickness_wrt_film_thickness (T s : ℝ) (hT : 0 < T) (hs : 0 < s) :
    deriv (fun T ↦ T * (T - s) / (T + 2 * s)) T = (T ^ 2 + 2 * s * T + 2 * s * (T - s)) / (T + 2 * s) ^ 2 := by
  have hder : HasDerivAt (fun T ↦ T * (T - s) / (T + 2 * s)) _ T :=
    ((hasDerivAt_id' _).fun_mul ((hasDerivAt_id' _).sub_const s)).fun_div ((hasDerivAt_id' _).add_const (2 * s)) (by positivity)
  rw [hder.deriv]
  ring

/-- The derivative of the scaled equivalent oxide thickness T(T − s)/(T + 2s) with respect to the polarisability length s, at fixed film thickness T, is −3T²/(T + 2s)². -/
theorem deriv_scaled_oxide_thickness_wrt_polarisability_length (T s : ℝ) (hT : 0 < T) (hs : 0 < s) :
    deriv (fun s ↦ T * (T - s) / (T + 2 * s)) s = (-3) * T ^ 2 / (T + 2 * s) ^ 2 := by
  have hder : HasDerivAt (fun s ↦ T * (T - s) / (T + 2 * s)) _ s :=
    (((hasDerivAt_id' _).const_sub T).const_mul T).fun_div (((hasDerivAt_id' _).const_mul 2).const_add T) (by positivity)
  rw [hder.deriv]
  ring

end MixingTwoDielectricLayersDipoleEnergy
